import Mathlib

/-!
# Relaxation of a Debye dielectric as film, sphere and cavity surroundings

A linear, isotropic dielectric without conduction has relative permittivity a + d at zero frequency and a far above its relaxation. In a quasi-static field E its relaxing polarisation P obeys T·dP/dt + P = ε₀·d·E, where T is the relaxation time at constant field. A source is switched on at time t = 0, when P = 0, and then held.

pf is P/σ for a film between isolated plates with charge density σ. ps is P/(ε₀E₀) for a sphere in vacuum in a uniform applied field E₀. pc describes the dielectric around a spherical vacuum cavity with a central point dipole m: P = −pc·(m/4π)·∇(cos θ/r²), with r and θ measured from the dipole's position and direction.

s is the Laplace variable, and k is the number added to the permittivity in the response's denominator: 2 for the sphere, 1/2 for the cavity.
-/

open Real

namespace RelaxationOfADebyeDielectricAs

/-- For a film at constant charge, a relaxing polarisation that rises exponentially to its final value with time constant aT/(a + d) satisfies the rate equation. -/
theorem film_polarisation_at_constant_charge_solves_rate_equation (a d t T pf : ℝ) (ha : 0 < a) (hd : 0 < d) (ht : 0 < t) (hT : 0 < T)
    (epf : pf = d / (a + d) * (1 - exp ((-t) * (a + d) / (a * T)))) :
    T * deriv (fun t ↦ d / (a + d) * (1 - exp ((-t) * (a + d) / (a * T)))) t + pf = d * (1 - pf) / a := by
  subst epf
  have hder : HasDerivAt (fun t ↦ d / (a + d) * (1 - exp ((-t) * (a + d) / (a * T)))) _ t :=
    ((((hasDerivAt_id' _).fun_neg.mul_const (a + d)).div_const (a * T)).exp.const_sub 1).const_mul (d / (a + d))
  rw [hder.deriv]
  field_simp
  ring

/-- For a sphere in a constant applied field, a relaxing polarisation that rises exponentially to its final value with time constant (a + 2)T/(a + d + 2) satisfies the rate equation. -/
theorem sphere_polarisation_in_constant_applied_field_solves_rate_equation (a d t T ps : ℝ) (ha : 0 < a) (hd : 0 < d) (ht : 0 < t) (hT : 0 < T)
    (eps : ps = 3 * d / (a + d + 2) * (1 - exp ((-t) * (a + d + 2) / ((a + 2) * T)))) :
    T * deriv (fun t ↦ 3 * d / (a + d + 2) * (1 - exp ((-t) * (a + d + 2) / ((a + 2) * T)))) t + ps = d * (3 - ps) / (a + 2) := by
  subst eps
  have hder : HasDerivAt (fun t ↦ 3 * d / (a + d + 2) * (1 - exp ((-t) * (a + d + 2) / ((a + 2) * T)))) _ t :=
    ((((hasDerivAt_id' _).fun_neg.mul_const (a + d + 2)).div_const ((a + 2) * T)).exp.const_sub 1).const_mul (3 * d / (a + d + 2))
  rw [hder.deriv]
  field_simp
  ring

/-- For the dielectric around a cavity with a constant central dipole, a relaxing polarisation that rises exponentially to its final value with time constant (2a + 1)T/(2a + 2d + 1) satisfies the rate equation. -/
theorem polarisation_around_cavity_with_constant_dipole_solves_rate_equation (a d t T pc : ℝ) (ha : 0 < a) (hd : 0 < d) (ht : 0 < t) (hT : 0 < T)
    (epc : pc = 3 * d / (2 * a + 2 * d + 1) * (1 - exp ((-t) * (2 * a + 2 * d + 1) / ((2 * a + 1) * T)))) :
    T * deriv (fun t ↦ 3 * d / (2 * a + 2 * d + 1) * (1 - exp ((-t) * (2 * a + 2 * d + 1) / ((2 * a + 1) * T)))) t + pc = d * (3 - 2 * pc) / (2 * a + 1) := by
  subst epc
  have hder : HasDerivAt (fun t ↦ 3 * d / (2 * a + 2 * d + 1) * (1 - exp ((-t) * (2 * a + 2 * d + 1) / ((2 * a + 1) * T)))) _ t :=
    ((((hasDerivAt_id' _).fun_neg.mul_const (2 * a + 2 * d + 1)).div_const ((2 * a + 1) * T)).exp.const_sub 1).const_mul (3 * d / (2 * a + 2 * d + 1))
  rw [hder.deriv]
  field_simp
  ring

/-- The reciprocal of the Debye permittivity a + d/(1 + sT) plus k equals a single fraction whose numerator and denominator are both linear in s. -/
theorem inverse_of_shifted_debye_permittivity_as_single_fraction (a d k s T : ℝ) (ha : 0 < a) (hd : 0 < d) (hk : 0 < k) (hs : 0 < s) (hT : 0 < T) :
    1 / (a + d / (1 + s * T) + k) = (1 + s * T) / (a + d + k + s * T * (a + k)) := by
  field_simp
  ring

end RelaxationOfADebyeDielectricAs
